import Mathlib

/-!
# Dephasing of a spin by telegraph noise: initial slope and lowest-order decay rate

The resonance frequency of a spin 1/2 jumps between ω₀ + D and ω₀ − D as a stationary, symmetric Markov process with correlation time τ. Let u = t/τ be the time in correlation times and K = Dτ. The normalised, noise-averaged transverse signal G in the rotating frame obeys G″ + G′ + K²G = 0 with G(0) = 1 and G′(0) = 0, where primes mean d/du.

For 0 < K < 1/2, G is a combination of two exponentials with decay rates y and 1 − y in units of 1/τ, where y is the smaller root of y(1 − y) = K².

The instantaneous rate γ = −G′/G obeys γ′ + γ = K² + γ² with γ(0) = 0. In its expansion in powers of K², the coefficient of K² is γ₀(u), whose value at u is written gam0.
-/

open Real

namespace DephasingOfASpinByTelegraph

/-- For y > 0 with y ≠ 1/2, the signal G(u) = [(1 − y)·exp(−yu) − y·exp(−(1 − y)u)]/(1 − 2y) has zero slope at u = 0, stated as G′(0) + 1 = 1. -/
theorem two_exponential_signal_has_zero_initial_slope (y : ℝ) (hy : 0 < y) (hne : 1 - 2 * y ≠ 0) :
    deriv (fun u ↦ ((1 - y) * exp ((-y) * u) - y * exp ((-(1 - y)) * u)) / (1 - 2 * y)) 0 + 1 = 1 := by
  have hder : HasDerivAt (fun u ↦ ((1 - y) * exp ((-y) * u) - y * exp ((-(1 - y)) * u)) / (1 - 2 * y)) _ 0 :=
    ((((hasDerivAt_id' _).const_mul (-y)).exp.const_mul (1 - y)).fun_sub (((hasDerivAt_id' _).const_mul (-(1 - y))).exp.const_mul y)).div_const (1 - 2 * y)
  rw [hder.deriv]
  ring

/-- For u > 0, the lowest-order coefficient γ₀(u) = 1 − exp(−u) of the instantaneous decay rate satisfies γ₀′ + γ₀ = 1. -/
theorem lowest_order_rate_coefficient_solves_its_equation (u gam0 : ℝ) (hu : 0 < u) (egam0 : gam0 = 1 - exp (-u)) :
    deriv (fun u ↦ 1 - exp (-u)) u + gam0 = 1 := by
  subst egam0
  have hder : HasDerivAt (fun u ↦ 1 - exp (-u)) _ u :=
    (hasDerivAt_id' _).fun_neg.exp.const_sub 1
  rw [hder.deriv]
  ring

end DephasingOfASpinByTelegraph
